import Mathlib

/-!
# Initial slope of the q-deformed rotor's energy

The q-deformed rotor has the energy levels E(j) = B₀ [j][j+1] with j = 0, 1, 2, …, where B₀ > 0 is a constant energy and [n] = (qⁿ − q⁻ⁿ)/(q − q⁻¹) is the deformed number. The variable x stands for j(j+1) and is treated as continuous, so that √(1 + 4x) = 2j + 1. The number t > 0 is the strength of the deformation: q = exp(it) in the expression with sin and cos, and q = exp(t) in the one with sinh and cosh. The function differentiated is the energy divided by B, where B = B₀ t/sin t for the phase and B = B₀ t/sinh t for real q.
-/

open Real

namespace InitialSlopeOfTheQDeformed

/-- For q = exp(it) with sin t ≠ 0, the derivative of the rotor energy E/B with respect to x = j(j+1) equals 1 at x = 0. -/
theorem deriv_scaled_energy_phase_q_at_zero (t : ℝ) (ht : 0 < t) (hne : 2 * t * sin t ≠ 0) :
    deriv (fun x ↦ (cos t - cos (t * √(1 + 4 * x))) / (2 * t * sin t)) 0 = 1 := by
  have hder : HasDerivAt (fun x ↦ (cos t - cos (t * √(1 + 4 * x))) / (2 * t * sin t)) _ 0 :=
    ((((((hasDerivAt_id' _).const_mul 4).const_add 1).sqrt (by positivity)).const_mul t).cos.const_sub (cos t)).div_const (2 * t * sin t)
  rw [hder.deriv]
  grind

/-- For real q = exp(t), the derivative of the rotor energy E/B with respect to x = j(j+1) equals 1 at x = 0. -/
theorem deriv_scaled_energy_real_q_at_zero (t : ℝ) (ht : 0 < t) :
    deriv (fun x ↦ (cosh (t * √(1 + 4 * x)) - cosh t) / (2 * t * sinh t)) 0 = 1 := by
  have hder : HasDerivAt (fun x ↦ (cosh (t * √(1 + 4 * x)) - cosh t) / (2 * t * sinh t)) _ 0 :=
    ((((((hasDerivAt_id' _).const_mul 4).const_add 1).sqrt (by positivity)).const_mul t).cosh.sub_const (cosh t)).div_const (2 * t * sinh t)
  rw [hder.deriv]
  field_simp
  ring

end InitialSlopeOfTheQDeformed
